import Mathlib

/-!
# Fano profile in resonant photoemission with one continuum

A Ni site absorbs a photon near the 3p edge and emits an electron, either directly or through a discrete state 3p⁵3d¹⁰ that decays into the same continuum. Light acts to first order, and the matrix elements are real and constant across the resonance. The cross section, divided by that of direct emission alone, is then the Fano profile (q + ep)²/(1 + ep²).

Here ep = 2(ħω − ħω_r)/Γ, with photon energy ħω, resonance energy ħω_r and Γ = 2πV², where V is the coupling of the discrete state to the energy-normalised continuum. The Fano parameter is q = D/(πVd), where d is the dipole matrix element from the ground state to the continuum, and D is the one to the discrete state plus the principal-value contribution through the continuum.
-/

open Real

namespace FanoProfileInResonantPhotoemissionWith

/-- The derivative of the Fano profile with respect to the reduced photon energy ep is 2(q + ep)(1 − q·ep)/(1 + ep²)². -/
theorem deriv_fano_profile (q ep : ℝ) (hne : 1 + ep ^ 2 ≠ 0) (hne1 : (1 + ep ^ 2) ^ 2 ≠ 0) :
    deriv (fun ep ↦ (q + ep) ^ 2 / (1 + ep ^ 2)) ep = 2 * (q + ep) * (1 - q * ep) / (1 + ep ^ 2) ^ 2 := by
  have hder : HasDerivAt (fun ep ↦ (q + ep) ^ 2 / (1 + ep ^ 2)) _ ep :=
    (((hasDerivAt_id' _).const_add q).fun_pow 2).fun_div (((hasDerivAt_id' _).fun_pow 2).const_add 1) hne
  rw [hder.deriv]
  ring

/-- The difference between 1 + q² and the Fano profile equals (1 − q·ep)²/(1 + ep²). -/
theorem one_add_q_sq_sub_fano_profile (q ep : ℝ) (hne : 1 + ep ^ 2 ≠ 0) :
    1 + q ^ 2 - (q + ep) ^ 2 / (1 + ep ^ 2) = (1 - q * ep) ^ 2 / (1 + ep ^ 2) := by
  field_simp
  ring

end FanoProfileInResonantPhotoemissionWith
